import Mathlib

/-!
# Swing curve of a resist film: first-order swing and carrier period

Monochromatic light of vacuum wavelength ll illuminates a resist film of real refractive index nn and thickness D on a reflecting substrate. For one scalar plane wave, the energy density at the film bottom is proportional to 1/(1 − 2a cos x + a²). Here a is the modulus of the product of the two interface reflection coefficients, and x is the round-trip phase, including that product's phase. The oscillation with D is the swing curve.

An incoherent source uniformly fills a disc of radius s in direction sines, where s = σ·NA, with NA the numerical aperture and σ the source-to-pupil radius ratio. For weak swing in the paraxial limit, the source-averaged oscillation is proportional to (sin u/u)·cos(Φ − u), with u = πDs²/(nn·ll) and Φ = 4π·nn·D/ll + constant. The carrier phase Φ − u thus grows with D at the rate 4π·nn/ll − πs²/(nn·ll).
-/

open Real

namespace SwingCurveOfAResistFilm

/-- For a positive round-trip phase x, the derivative of the normalized energy density 1/(1 − 2a cos x + a²) with respect to the reflection product modulus a equals 2 cos x at a = 0. -/
theorem swing_first_order_coefficient (x : ℝ) (hx : 0 < x) (hne : 1 - 2 * 0 * cos x + 0 ^ 2 ≠ 0) :
    deriv (fun a ↦ 1 / (1 - 2 * a * cos x + a ^ 2)) 0 = 2 * cos x := by
  have hder : HasDerivAt (fun a ↦ 1 / (1 - 2 * a * cos x + a ^ 2)) _ 0 :=
    (hasDerivAt_const _ 1).fun_div (((((hasDerivAt_id' _).const_mul 2).mul_const (cos x)).const_sub 1).fun_add ((hasDerivAt_id' _).fun_pow 2)) (by positivity)
  rw [hder.deriv]
  ring

/-- For positive s, nn and ll with 4nn² − s² ≠ 0, the carrier phase rate 4π·nn/ll − πs²/(nn·ll) times the thickness increment 2·nn·ll/(4nn² − s²) equals 2π. -/
theorem carrier_phase_advances_two_pi_per_period (s nn ll : ℝ) (hs : 0 < s) (hnn : 0 < nn) (hll : 0 < ll) (hne : 4 * nn ^ 2 - s ^ 2 ≠ 0) :
    (4 * π * nn / ll - π * s ^ 2 / (nn * ll)) * 2 * nn * ll / (4 * nn ^ 2 - s ^ 2) = 2 * π := by
  field_simp

end SwingCurveOfAResistFilm
